import Mathlib

/-!
# Two electronic states: a derivative coupling and the gap in an exchange model of H₃

Two electronic states have the real Hamiltonian W·1 + xσ₃ + yσ₁ in a fixed orthonormal basis, with Pauli matrices σ₃, σ₁ and functions W, x, y of the nuclear coordinates. Taken as given are the gap Δ = 2√(x² + y²) and the derivative coupling ⟨φ₋|∇φ₊⟩ = (x∇y − y∇x)/[2(x² + y²)] between the lower and upper eigenstates.

In the first theorem, q1 and q2 are orthonormal nuclear coordinates, and xb = q1² − q2² and yb = 2·q1·q2 are x and y for a quadratic touching of the levels, with the common strength factor set to 1. Derivatives are with respect to q2 at fixed q1.

In the second, H₃ is modelled by three exchange-coupled electron spins. Ja, Jb and Jc are the exchange energies of the atom pairs 12, 23 and 13, and xs, ys are x, y for the two doublets (total spin 1/2).
-/

open Real

namespace TwoElectronicStatesADerivativeCoupling

/-- For xb = q1² − q2² and yb = 2·q1·q2 with q1, q2 > 0, the q2 component of the derivative coupling, (xb ∂yb/∂q2 − yb ∂xb/∂q2)/[2(xb² + yb²)], equals q1/(q1² + q2²). -/
theorem quadratic_touching_coupling_q2_component (q1 q2 xb yb : ℝ) (hq1 : 0 < q1) (hq2 : 0 < q2) (hne : 2 * (xb ^ 2 + yb ^ 2) ≠ 0)
    (exb : xb = q1 ^ 2 - q2 ^ 2) (eyb : yb = 2 * q1 * q2) :
    (xb * deriv (fun q2 ↦ 2 * q1 * q2) q2 - yb * deriv (fun q2 ↦ q1 ^ 2 - q2 ^ 2) q2) / (2 * (xb ^ 2 + yb ^ 2)) = q1 / (q1 ^ 2 + q2 ^ 2) := by
  subst eyb exb
  have hder1 : HasDerivAt (fun q2 ↦ 2 * q1 * q2) _ q2 :=
    (hasDerivAt_id' _).const_mul (2 * q1)
  have hder2 : HasDerivAt (fun q2 ↦ q1 ^ 2 - q2 ^ 2) _ q2 :=
    ((hasDerivAt_id' _).fun_pow 2).const_sub (q1 ^ 2)
  rw [hder1.deriv, hder2.deriv]
  field_simp
  ring

/-- For positive exchange energies, with xs = (Jb + Jc − 2Ja)/4 and ys = √3(Jb − Jc)/4, the squared gap 4(xs² + ys²) between the two doublets equals [(Ja − Jb)² + (Jb − Jc)² + (Jc − Ja)²]/2. -/
theorem h3_squared_gap_eq_half_sum_of_squared_exchange_differences (Ja Jb Jc xs ys : ℝ) (hJa : 0 < Ja) (hJb : 0 < Jb) (hJc : 0 < Jc)
    (exs : xs = (Jb + Jc - 2 * Ja) / 4) (eys : ys = √3 * (Jb - Jc) / 4) :
    4 * (xs ^ 2 + ys ^ 2) = ((Ja - Jb) ^ 2 + (Jb - Jc) ^ 2 + (Jc - Ja) ^ 2) / 2 := by
  subst eys exs
  field_simp
  rw [Real.sq_sqrt (by positivity)]
  ring

end TwoElectronicStatesADerivativeCoupling
